import Mathlib

/-!
# Surface composition of a compound under preferential removal

A compound of components A and B is etched through a surface layer whose number of atoms per unit area stays constant. Each component leaves the layer at a rate proportional to its amount there. The layer gains atoms only as its lower boundary advances into the uniform bulk, without diffusion or redeposition.

p and q are the relative amounts of A and B in the bulk, and xA = p/(p + q) and xB = q/(p + q) are their atom fractions there. ka and kb are the removal frequencies per atom of A and B. lam = xB·ka + xA·kb is the relaxation rate of the layer composition. cAs = xA·kb/lam and cBs = xB·ka/lam are the steady atom fractions of A and B in the layer. c0 is the atom fraction of A in the layer at time zero, and cAt = cAs + (c0 − cAs)·exp(−lam·t) is that at time t.
-/

open Real

namespace SurfaceCompositionOfACompoundUnder

/-- The steady atom fractions of A and B in the surface layer add up to 1. -/
theorem steady_layer_fractions_sum_to_one (p q ka kb xA xB lam cAs cBs : ℝ) (hp : 0 < p) (hq : 0 < q) (hka : 0 < ka) (hkb : 0 < kb)
    (exA : xA = p / (p + q)) (exB : xB = q / (p + q)) (elam : lam = xB * ka + xA * kb)
    (ecAs : cAs = xA * kb / lam) (ecBs : cBs = xB * ka / lam) :
    cAs + cBs = 1 := by
  subst ecBs ecAs elam exB exA
  field_simp
  ring

/-- The steady ratio of A to B in the surface layer is the bulk ratio multiplied by kb/ka, the inverse ratio of the removal frequencies. -/
theorem steady_surface_ratio_eq_bulk_ratio_mul_inverse_frequency_ratio (p q ka kb xA xB lam cAs cBs : ℝ) (hp : 0 < p) (hq : 0 < q) (hka : 0 < ka) (hkb : 0 < kb)
    (exA : xA = p / (p + q)) (exB : xB = q / (p + q)) (elam : lam = xB * ka + xA * kb)
    (ecAs : cAs = xA * kb / lam) (ecBs : cBs = xB * ka / lam) :
    cAs / cBs = xA / xB * (kb / ka) := by
  subst ecBs ecAs elam exB exA
  field_simp

/-- The exponential time course of the fraction of A in the layer satisfies the balance equation: its time derivative equals the supply of A from the bulk minus the removal of A, both per layer atom. -/
theorem exponential_relaxation_satisfies_layer_balance (p q ka kb c0 t xA xB lam cAs cAt : ℝ) (hp : 0 < p) (hq : 0 < q) (hka : 0 < ka)
    (hkb : 0 < kb) (hc0 : 0 < c0) (ht : 0 < t) (exA : xA = p / (p + q))
    (exB : xB = q / (p + q)) (elam : lam = xB * ka + xA * kb) (ecAs : cAs = xA * kb / lam)
    (ecAt : cAt = cAs + (c0 - cAs) * exp ((-lam) * t)) :
    deriv (fun t ↦ p / (p + q) * kb / (q / (p + q) * ka + p / (p + q) * kb) + (c0 - p / (p + q) * kb / (q / (p + q) * ka + p / (p + q) * kb)) * exp ((-(q / (p + q) * ka + p / (p + q) * kb)) * t)) t = xA * (ka * cAt + kb * (1 - cAt)) - ka * cAt := by
  subst ecAt ecAs elam exB exA
  have hder : HasDerivAt (fun t ↦ p / (p + q) * kb / (q / (p + q) * ka + p / (p + q) * kb) + (c0 - p / (p + q) * kb / (q / (p + q) * ka + p / (p + q) * kb)) * exp ((-(q / (p + q) * ka + p / (p + q) * kb)) * t)) _ t :=
    (((hasDerivAt_id' _).const_mul (-(q / (p + q) * ka + p / (p + q) * kb))).exp.const_mul (c0 - p / (p + q) * kb / (q / (p + q) * ka + p / (p + q) * kb))).const_add (p / (p + q) * kb / (q / (p + q) * ka + p / (p + q) * kb))
  rw [hder.deriv]
  field_simp
  ring

/-- The bulk fraction of A minus its steady fraction in the surface layer equals xA·xB·(ka − kb)/lam. -/
theorem bulk_minus_steady_surface_fraction (p q ka kb xA xB lam cAs : ℝ) (hp : 0 < p) (hq : 0 < q) (hka : 0 < ka) (hkb : 0 < kb)
    (exA : xA = p / (p + q)) (exB : xB = q / (p + q)) (elam : lam = xB * ka + xA * kb)
    (ecAs : cAs = xA * kb / lam) :
    xA - cAs = xA * xB * (ka - kb) / lam := by
  subst ecAs elam exB exA
  field_simp
  ring

/-- The steady total removal rate per layer atom is the harmonic mean of the two removal frequencies, weighted with the bulk atom fractions. -/
theorem steady_removal_rate_eq_weighted_harmonic_mean (p q ka kb xA xB lam cAs cBs : ℝ) (hp : 0 < p) (hq : 0 < q) (hka : 0 < ka) (hkb : 0 < kb)
    (exA : xA = p / (p + q)) (exB : xB = q / (p + q)) (elam : lam = xB * ka + xA * kb)
    (ecAs : cAs = xA * kb / lam) (ecBs : cBs = xB * ka / lam) :
    ka * cAs + kb * cBs = 1 / (xA / ka + xB / kb) := by
  subst ecBs ecAs elam exB exA
  field_simp
  ring

end SurfaceCompositionOfACompoundUnder
